import Mathlib

/-!
# Contact resistance, series resistance and uncontacted width from three contacts to a faceted silicon source

A silicon source on a fin has a diamond cross-section of width ws, bounded by four {111} facets; ps is the fin pitch. Flat, upper-facet and wrapped contacts have per-fin resistances f1 = R0s + Ks, f2 = R0s + Ks·xs and f3 = R0s + Ks/Gtrue. This assumes metal and silicon each equipotential along the interface, and common series resistance R0s, contact resistivity ρc and contact length L, with Ks = ρc/(ps·L). Here xs = ps/(√3·ws) is the flat-to-upper-facet area ratio, and the gain Gtrue = √3·(2·ws − bs)/ps is the wrapped-to-flat area ratio; bs is the underside's uncontacted central width (neck plus any adjacent bare facet). In the derivatives, a1, a2, a3 are the flat, upper-facet and wrapped resistance readings, rs = (a1 − a3)/(a1 − a2), and Kx = (a1 − a2)/(1 − xs) is the inferred Ks.
-/

open Real

namespace ContactResistanceSeriesResistanceAndUncontacted

/-- For xs ≠ 1, the difference between the flat and upper-facet resistances, divided by 1 − xs, equals the flat contact's interface resistance Ks. -/
theorem flat_interface_resistance_from_resistance_difference (ws ps Ks R0s f1 xs f2 : ℝ) (hws : 0 < ws) (hps : 0 < ps) (hKs : 0 < Ks) (hR0s : 0 < R0s)
    (hne : 1 - ps / (√3 * ws) ≠ 0) (ef1 : f1 = R0s + Ks) (exs : xs = ps / (√3 * ws))
    (ef2 : f2 = R0s + Ks * xs) :
    (f1 - f2) / (1 - ps / (√3 * ws)) = Ks := by
  subst ef2 exs ef1
  grind

/-- For xs ≠ 1, subtracting (f1 − f2)/(1 − xs) from the flat contact's resistance f1 gives the series resistance R0s. -/
theorem series_resistance_from_flat_and_upper_facet_contacts (ws ps Ks R0s f1 xs f2 : ℝ) (hws : 0 < ws) (hps : 0 < ps) (hKs : 0 < Ks) (hR0s : 0 < R0s)
    (hne : 1 - ps / (√3 * ws) ≠ 0) (ef1 : f1 = R0s + Ks) (exs : xs = ps / (√3 * ws))
    (ef2 : f2 = R0s + Ks * xs) :
    f1 - (f1 - f2) / (1 - ps / (√3 * ws)) = R0s := by
  subst ef2 exs ef1
  grind

/-- With r = (f1 − f3)/(f1 − f2) formed from the three model resistances, 1/(1 − (1 − xs)·r) equals the wrapped contact's area gain Gtrue, provided the denominators are nonzero. -/
theorem area_gain_from_three_resistances (ws bs ps Ks R0s Gtrue f3 : ℝ) (hws : 0 < ws) (hbs : 0 < bs) (hps : 0 < ps)
    (hKs : 0 < Ks) (hR0s : 0 < R0s) (hne : Gtrue ≠ 0)
    (hne1 : 1 - (1 - ps / (√3 * ws)) * ((R0s + Ks - f3) / (R0s + Ks - (R0s + Ks * (ps / (√3 * ws))))) ≠ 0)
    (hne2 : R0s + Ks - (R0s + Ks * (ps / (√3 * ws))) ≠ 0)
    (eGtrue : Gtrue = √3 * (2 * ws - bs) / ps) (ef3 : f3 = R0s + Ks / Gtrue) :
    1 / (1 - (1 - ps / (√3 * ws)) * ((R0s + Ks - f3) / (R0s + Ks - (R0s + Ks * (ps / (√3 * ws)))))) = Gtrue := by
  subst ef3 eGtrue
  grind

/-- With r = (f1 − f3)/(f1 − f2) and the inferred gain G = 1/(1 − (1 − xs)·r), the expression 2·ws − ps·G/√3 equals the uncontacted central width bs, provided the denominators are nonzero. -/
theorem uncontacted_width_from_three_resistances (ws bs ps Ks R0s Gtrue f3 : ℝ) (hws : 0 < ws) (hbs : 0 < bs) (hps : 0 < ps)
    (hKs : 0 < Ks) (hR0s : 0 < R0s) (hne : Gtrue ≠ 0)
    (hne1 : 1 - (1 - ps / (√3 * ws)) * ((R0s + Ks - f3) / (R0s + Ks - (R0s + Ks * (ps / (√3 * ws))))) ≠ 0)
    (hne2 : R0s + Ks - (R0s + Ks * (ps / (√3 * ws))) ≠ 0)
    (eGtrue : Gtrue = √3 * (2 * ws - bs) / ps) (ef3 : f3 = R0s + Ks / Gtrue) :
    2 * ws - ps * (1 / (1 - (1 - ps / (√3 * ws)) * ((R0s + Ks - f3) / (R0s + Ks - (R0s + Ks * (ps / (√3 * ws))))))) / √3 = bs := by
  subst ef3 eGtrue
  grind

/-- At fixed pitch, the derivative of the area ratio xs with respect to the diamond width ws is −xs/ws. -/
theorem area_ratio_deriv_wrt_diamond_width (ws ps xs : ℝ) (hws : 0 < ws) (hps : 0 < ps) (exs : xs = ps / (√3 * ws)) :
    deriv (fun ws ↦ ps / (√3 * ws)) ws = (-xs) / ws := by
  subst exs
  have hder : HasDerivAt (fun ws ↦ ps / (√3 * ws)) _ ws :=
    (hasDerivAt_const _ ps).fun_div ((hasDerivAt_id' _).const_mul (√3)) (by positivity)
  rw [hder.deriv]
  field_simp
  ring

/-- For a1 ≠ a2, the derivative of the ratio of resistance differences rs with respect to the flat reading a1 is (1 − rs)/(a1 − a2). -/
theorem difference_ratio_deriv_wrt_flat_reading (a1 a2 a3 rs : ℝ) (ha1 : 0 < a1) (ha2 : 0 < a2) (ha3 : 0 < a3) (hne : a1 - a2 ≠ 0)
    (ers : rs = (a1 - a3) / (a1 - a2)) :
    deriv (fun a1 ↦ (a1 - a3) / (a1 - a2)) a1 = (1 - rs) / (a1 - a2) := by
  subst ers
  have hder : HasDerivAt (fun a1 ↦ (a1 - a3) / (a1 - a2)) _ a1 :=
    ((hasDerivAt_id' _).sub_const a3).fun_div ((hasDerivAt_id' _).sub_const a2) hne
  rw [hder.deriv]
  field_simp

/-- For a1 ≠ a2, the derivative of the ratio of resistance differences rs with respect to the upper-facet reading a2 is rs/(a1 − a2). -/
theorem difference_ratio_deriv_wrt_upper_facet_reading (a1 a2 a3 rs : ℝ) (ha1 : 0 < a1) (ha2 : 0 < a2) (ha3 : 0 < a3) (hne : a1 - a2 ≠ 0)
    (ers : rs = (a1 - a3) / (a1 - a2)) :
    deriv (fun a2 ↦ (a1 - a3) / (a1 - a2)) a2 = rs / (a1 - a2) := by
  subst ers
  have hder : HasDerivAt (fun a2 ↦ (a1 - a3) / (a1 - a2)) _ a2 :=
    (hasDerivAt_const _ (a1 - a3)).fun_div ((hasDerivAt_id' _).const_sub a1) hne
  rw [hder.deriv]
  field_simp
  ring

/-- For xs ≠ 1 and a1 ≠ a2, the derivative of the inferred interface resistance Kx with respect to the flat reading a1, divided by Kx, is 1/(a1 − a2). -/
theorem interface_resistance_relative_deriv_wrt_flat_reading (ws ps a1 a2 xs Kx : ℝ) (hws : 0 < ws) (hps : 0 < ps) (ha1 : 0 < a1) (ha2 : 0 < a2)
    (hne : 1 - xs ≠ 0) (hne1 : Kx ≠ 0) (hne2 : 1 - ps / (√3 * ws) ≠ 0) (hne3 : a1 - a2 ≠ 0)
    (exs : xs = ps / (√3 * ws)) (eKx : Kx = (a1 - a2) / (1 - xs)) :
    deriv (fun a1 ↦ (a1 - a2) / (1 - ps / (√3 * ws))) a1 / Kx = 1 / (a1 - a2) := by
  subst eKx exs
  have hder : HasDerivAt (fun a1 ↦ (a1 - a2) / (1 - ps / (√3 * ws))) _ a1 :=
    ((hasDerivAt_id' _).sub_const a2).div_const (1 - ps / (√3 * ws))
  rw [hder.deriv]
  grind

/-- For xs ≠ 1 and a1 ≠ a2, the derivative of the inferred interface resistance Kx with respect to the upper-facet reading a2, divided by Kx, is −1/(a1 − a2). -/
theorem interface_resistance_relative_deriv_wrt_upper_facet_reading (ws ps a1 a2 xs Kx : ℝ) (hws : 0 < ws) (hps : 0 < ps) (ha1 : 0 < a1) (ha2 : 0 < a2)
    (hne : 1 - xs ≠ 0) (hne1 : Kx ≠ 0) (hne2 : 1 - ps / (√3 * ws) ≠ 0) (hne3 : a1 - a2 ≠ 0)
    (exs : xs = ps / (√3 * ws)) (eKx : Kx = (a1 - a2) / (1 - xs)) :
    deriv (fun a2 ↦ (a1 - a2) / (1 - ps / (√3 * ws))) a2 / Kx = (-1) / (a1 - a2) := by
  subst eKx exs
  have hder : HasDerivAt (fun a2 ↦ (a1 - a2) / (1 - ps / (√3 * ws))) _ a2 :=
    ((hasDerivAt_id' _).const_sub a1).div_const (1 - ps / (√3 * ws))
  rw [hder.deriv]
  grind

/-- For xs ≠ 1, the derivative of the inferred series resistance a1 − (a1 − a2)/(1 − xs) with respect to the flat reading a1 is −xs/(1 − xs). -/
theorem series_resistance_deriv_wrt_flat_reading (ws ps a1 a2 xs : ℝ) (hws : 0 < ws) (hps : 0 < ps) (ha1 : 0 < a1) (ha2 : 0 < a2)
    (hne : 1 - ps / (√3 * ws) ≠ 0) (hne1 : 1 - xs ≠ 0) (exs : xs = ps / (√3 * ws)) :
    deriv (fun a1 ↦ a1 - (a1 - a2) / (1 - ps / (√3 * ws))) a1 = (-xs) / (1 - xs) := by
  subst exs
  have hder : HasDerivAt (fun a1 ↦ a1 - (a1 - a2) / (1 - ps / (√3 * ws))) _ a1 :=
    (hasDerivAt_id' _).fun_sub (((hasDerivAt_id' _).sub_const a2).div_const (1 - ps / (√3 * ws)))
  rw [hder.deriv]
  grind

/-- For xs ≠ 1, the derivative of the inferred series resistance a1 − (a1 − a2)/(1 − xs) with respect to the upper-facet reading a2 is 1/(1 − xs). -/
theorem series_resistance_deriv_wrt_upper_facet_reading (ws ps a1 a2 xs : ℝ) (hws : 0 < ws) (hps : 0 < ps) (ha1 : 0 < a1) (ha2 : 0 < a2)
    (hne : 1 - ps / (√3 * ws) ≠ 0) (hne1 : 1 - xs ≠ 0) (exs : xs = ps / (√3 * ws)) :
    deriv (fun a2 ↦ a1 - (a1 - a2) / (1 - ps / (√3 * ws))) a2 = 1 / (1 - xs) := by
  subst exs
  have hder : HasDerivAt (fun a2 ↦ a1 - (a1 - a2) / (1 - ps / (√3 * ws))) _ a2 :=
    (((hasDerivAt_id' _).const_sub a1).div_const (1 - ps / (√3 * ws))).const_sub a1
  rw [hder.deriv]
  ring

/-- The area gain times the wrapped contact's resistance, minus the flat contact's resistance, equals (Gtrue − 1) times the series resistance. -/
theorem gain_times_wrapped_minus_flat_resistance (ws bs ps Ks R0s Gtrue f1 f3 : ℝ) (hws : 0 < ws) (hbs : 0 < bs) (hps : 0 < ps)
    (hKs : 0 < Ks) (hR0s : 0 < R0s) (hne : Gtrue ≠ 0)
    (eGtrue : Gtrue = √3 * (2 * ws - bs) / ps) (ef1 : f1 = R0s + Ks)
    (ef3 : f3 = R0s + Ks / Gtrue) :
    Gtrue * f3 - f1 = (Gtrue - 1) * R0s := by
  subst ef3 ef1 eGtrue
  grind

end ContactResistanceSeriesResistanceAndUncontacted
